import Mathlib

/-!
# Cap shape and base area of gallium droplets on GaAs(001)

Liquid gallium droplets sit on a flat GaAs(001) surface. Each is a spherical cap, and all have the same contact angle q, measured through the liquid, but their volumes may differ. The symbol w is cos q, taken positive, so q is below 90°. A cap with sphere radius R has the volume (π R³/3)(2 − 3w + w³), and the bracket with w is called the shape factor. The symbol y is the cube root of a droplet's volume divided by the mean droplet volume. Thus y³ is the relative volume, and y² is the droplet's base area divided by that of a droplet of mean volume.
-/

open Real

namespace CapShapeAndBaseAreaOf

/-- The shape factor of the cap volume, 2 − 3 cos q + cos³ q, equals (1 − cos q)² (2 + cos q). -/
theorem cap_shape_factor_factorization (w : ℝ) (hw : 0 < w) :
    2 - 3 * w + w ^ 3 = (1 - w) ^ 2 * (2 + w) := by
  ring

/-- Take the tangent, at the mean volume, to the curve of relative base area against relative volume. The tangent's value minus the relative base area equals (y − 1)² (2y + 1)/3. -/
theorem base_area_tangent_gap_factorization (y : ℝ) (hy : 0 < y) :
    1 + 2 * (y ^ 3 - 1) / 3 - y ^ 2 = (y - 1) ^ 2 * (2 * y + 1) / 3 := by
  ring

end CapShapeAndBaseAreaOf
